import Mathlib

/-!
# Loss of O atoms at the wall of a tube

O atoms, diluted in argon, flow through a tube of radius r0 and recombine only at its wall. An atom that strikes the wall is lost with probability g, and vb is the mean thermal speed. At the wall, approaching atoms (density h) and returning atoms (density (1 − g)·h) each fill half a Maxwell distribution at the same temperature.

Along the tube, g is taken as small, so that the loss per wall area is g·vb/4 times the density. The flow is steady, the density is uniform over each cross-section, and axial diffusion is neglected. Here x is the distance from the inlet, U the constant flow speed of the gas, and Qs its volume flow at the actual pressure and temperature.
-/

open Real

namespace LossOfOAtomsAtThe

/-- The loss flux g·h·vb/2 at the wall equals g/(1 − g/2) times n·vb/4, where n = (2 − g)·h is the total density of atoms there. -/
theorem wall_loss_flux_in_terms_of_total_density (g h vb : ℝ) (hg : 0 < g) (hh : 0 < h) (hvb : 0 < vb) (hne : 1 - g / 2 ≠ 0) :
    g * h * vb / 2 = g / (1 - g / 2) * (2 - g) * h * vb / 4 := by
  grind

/-- The density relative to the inlet, exp(−g·vb·x/(2·r0·U)), satisfies the steady balance: the drop in the flow of atoms per tube length equals the loss at the wall per tube length. -/
theorem exponential_density_satisfies_slice_balance (g vb x r0 U : ℝ) (hg : 0 < g) (hvb : 0 < vb) (hx : 0 < x) (hr0 : 0 < r0) (hU : 0 < U) :
    (-π) * r0 ^ 2 * U * deriv (fun x ↦ exp ((-g) * vb * x / (2 * r0 * U))) x = 2 * π * r0 * (g * vb / 4) * exp ((-g) * vb * x / (2 * r0 * U)) := by
  have hder : HasDerivAt (fun x ↦ exp ((-g) * vb * x / (2 * r0 * U))) _ x :=
    (((hasDerivAt_id' _).const_mul ((-g) * vb)).div_const (2 * r0 * U)).exp
  rw [hder.deriv]
  field_simp
  ring

/-- With the flow speed written as Qs/(π·r0²), the decay exponent without its sign, g·vb·x/(2·r0·U), becomes π·g·vb·r0·x/(2·Qs). -/
theorem decay_exponent_in_terms_of_volume_flow (g vb x r0 Qs : ℝ) (hg : 0 < g) (hvb : 0 < vb) (hx : 0 < x) (hr0 : 0 < r0) (hQs : 0 < Qs) :
    g * vb * x / (2 * r0 * (Qs / (π * r0 ^ 2))) = π * g * vb * r0 * x / (2 * Qs) := by
  field_simp

end LossOfOAtomsAtThe
